import Mathlib

/-!
# Correlation energy and neutral fraction of a negative-U defect

A defect in a nitride holds zero, one or two electrons in the same orbital. Its electrons couple linearly to one lattice coordinate. ee is the bare orbital energy, uc the Coulomb repulsion of two electrons, g the coupling per electron and ks the stiffness of the lattice. r1 and r2 are the energies with one and two electrons, taken at the coordinates g/ks and 2g/ks; the empty state has relaxed energy zero. The correlation energy is U = r2 − 2·r1.

For the thermal populations, U is negative and independent of temperature, and v = −U/2. b is 1/(kT), with k the Boltzmann constant and T the temperature. The neutral state is a spin doublet and the charged states are singlets. With equal densities of plus and minus states, the neutral fraction in equilibrium is 1/(1 + exp(b·v)).
-/

open Real

namespace CorrelationEnergyAndNeutralFractionOf

/-- The correlation energy r2 − 2·r1 equals the Coulomb repulsion uc minus the square of the coupling g divided by the lattice stiffness ks. -/
theorem correlation_energy_eq_coulomb_sub_coupling_sq_div_stiffness (ee g ks uc r1 r2 : ℝ) (hee : 0 < ee) (hg : 0 < g) (hks : 0 < ks) (huc : 0 < uc)
    (er1 : r1 = ee - g * (g / ks) + ks * (g / ks) ^ 2 / 2)
    (er2 : r2 = 2 * ee + uc - 2 * g * (2 * g / ks) + ks * (2 * g / ks) ^ 2 / 2) :
    r2 - 2 * r1 = uc - g ^ 2 / ks := by
  subst er2 er1
  field_simp
  ring

/-- The derivative of the logarithm of the neutral fraction with respect to b = 1/(kT) is −v times the fraction of charged defects. -/
theorem deriv_log_neutral_fraction (b v : ℝ) (hb : 0 < b) (hv : 0 < v) :
    deriv (fun b ↦ log (1 / (1 + exp (b * v)))) b = (-v) * (1 - 1 / (1 + exp (b * v))) := by
  have hder : HasDerivAt (fun b ↦ log (1 / (1 + exp (b * v)))) _ b :=
    ((hasDerivAt_const _ 1).fun_div (((hasDerivAt_id' _).mul_const v).exp.const_add 1) (by positivity)).log (by positivity)
  rw [hder.deriv]
  field_simp
  ring

end CorrelationEnergyAndNeutralFractionOf
